import Mathlib

/-!
# The fourth-order quadratic approximant of the Møller–Plesset series and its branch points

The Møller–Plesset series E(z) = ehf+E₂z+E₃z²+E₄z³+…, with Hartree–Fock energy ehf and perturbation parameter z, is modelled by a root of E²−P₁E+R₁ = 0, where P₁ and R₁ are linear in z. With v = E−ehf, this reads v²−(p₀+p₁z)v+r₁z = 0.

In the first theorem, a, g, q stand for p₀, p₁, r₁. Elsewhere q = E₂, a = E₃/E₂, bS = E₄/E₂ and g = √(bS−a²). The parameters p₀, p₁, r₁ matched to the series are p0S, p1S, r1S; their formulas are premises. Further, kS = g²/a and sS = kS−a. The model's branch points are the zeros of the scaled discriminant D(z) = (1+sS·z)²−4kS·z.

The variables y2, y3, y4 are E₂, E₃, E₄. The model's fifth-order coefficient E₅ = E₄²/E₃+E₃E₄/E₂−E₃³/E₂² is taken as given. The hypotheses take z, a, g, q, v, ehf, y2, y3, y4 positive.
-/

open Real

namespace TheFourthOrderQuadraticApproximantOf

/-- With E = ehf + v, P₁ = 2ehf + p₀ + p₁z and R₁ = r₁z + ehf·P₁ − ehf², the quadratic E² − P₁E + R₁ equals v² − (p₀ + p₁z)v + r₁z, which does not contain the Hartree–Fock energy. Here p₀, p₁, r₁ are written a, g, q. -/
theorem hartree_fock_energy_drops_out_of_shifted_quadratic (z a g q v ehf : ℝ) (hz : 0 < z) (ha : 0 < a) (hg : 0 < g) (hq : 0 < q) (hv : 0 < v)
    (hehf : 0 < ehf) :
    (ehf + v) ^ 2 - (2 * ehf + a + g * z) * (ehf + v) + (q * z + ehf * (2 * ehf + a + g * z) - ehf ^ 2) = v ^ 2 - (a + g * z) * v + q * z := by
  ring

/-- For the matched parameters p0S = q·a/g² and p1S = q(1 − a²/g²), the ratio p1S/p0S equals sS = g²/a − a. -/
theorem ratio_of_matched_parameters_eq_s (a g q p0S p1S kS sS : ℝ) (ha : 0 < a) (hg : 0 < g) (hq : 0 < q)
    (ep0S : p0S = q * a / g ^ 2) (ep1S : p1S = q * (1 - a ^ 2 / g ^ 2))
    (ekS : kS = g ^ 2 / a) (esS : sS = kS - a) :
    p1S / p0S = sS := by
  subst esS ekS ep1S ep0S
  field_simp

/-- The scaled discriminant D(z) = (1 + sS·z)² − 4kS·z expands to 1 − 2(bS/a)z + ((bS/a)² − 4g²)z². -/
theorem scaled_discriminant_expansion (z a g bS kS sS : ℝ) (hz : 0 < z) (ha : 0 < a) (hg : 0 < g) (ebS : bS = a ^ 2 + g ^ 2)
    (ekS : kS = g ^ 2 / a) (esS : sS = kS - a) :
    (1 + sS * z) ^ 2 - 4 * kS * z = 1 - 2 * (bS / a) * z + ((bS / a) ^ 2 - 4 * g ^ 2) * z ^ 2 := by
  subst esS ekS ebS
  field_simp
  ring

/-- With the matched parameters, the discriminant (p0S + p1S·z)² − 4r1S·z of the shifted quadratic is p0S² times the product of the linear factors 1 − (bS/a + 2g)z and 1 − (bS/a − 2g)z. -/
theorem discriminant_factorization (z a g q bS p0S p1S r1S : ℝ) (hz : 0 < z) (ha : 0 < a) (hg : 0 < g) (hq : 0 < q)
    (ebS : bS = a ^ 2 + g ^ 2) (ep0S : p0S = q * a / g ^ 2)
    (ep1S : p1S = q * (1 - a ^ 2 / g ^ 2)) (er1S : r1S = q ^ 2 * a / g ^ 2) :
    (p0S + p1S * z) ^ 2 - 4 * r1S * z = p0S ^ 2 * (1 - (bS / a + 2 * g) * z) * (1 - (bS / a - 2 * g) * z) := by
  subst er1S ep1S ep0S ebS
  field_simp
  ring

/-- The quantity bS/a + 2g, the reciprocal of one branch point of the model, equals (g + a)²/a. -/
theorem reciprocal_branch_point_plus (a g bS : ℝ) (ha : 0 < a) (hg : 0 < g) (ebS : bS = a ^ 2 + g ^ 2) :
    bS / a + 2 * g = (g + a) ^ 2 / a := by
  subst ebS
  field_simp
  ring

/-- The quantity bS/a − 2g, which when nonzero is the reciprocal of the other branch point, equals (g − a)²/a. -/
theorem reciprocal_branch_point_minus (a g bS : ℝ) (ha : 0 < a) (hg : 0 < g) (ebS : bS = a ^ 2 + g ^ 2) :
    bS / a - 2 * g = (g - a) ^ 2 / a := by
  subst ebS
  field_simp
  ring

end TheFourthOrderQuadraticApproximantOf
